import Mathlib

/-!
# Point Charge at a Dielectric Surface and Energy Density in a Dispersive Medium

A point charge sits in vacuum at height h1 above a flat dielectric half-space of real relative permittivity q > 0. The height coordinate is u, with the surface at u = 0, and r1 is the lateral distance from the charge. In electrostatics, scaled so that the charge alone gives 1/distance, the vacuum potential adds an image term with coefficient −(q − 1)/(q + 1), centred at u = −h1. The potential inside the dielectric is the charge's own, multiplied by 2/(q + 1).

Separately, a transparent nonmagnetic medium has refractive index a + b·v² at angular frequency v, with a, b > 0, and nn is its value at v. The group index is nn plus v times the derivative of the index with respect to v. Brillouin's energy density, divided by ε₀ and the mean squared electric field, is half the sum of d(v·index²)/dv and nn².
-/

open Real

namespace PointChargeAtADielectricSurface

/-- The coefficients of the charge and image terms in the vacuum potential add up to the factor 2/(q + 1) of the potential inside the dielectric. -/
theorem potential_coefficients_match_at_surface (q : ℝ) (hq : 0 < q) :
    1 - (q - 1) / (q + 1) = 2 / (q + 1) := by
  field_simp
  ring

/-- At the surface, the normal derivative of the vacuum potential equals q times the normal derivative of the potential inside the dielectric. The normal component of the displacement is thus continuous there. -/
theorem normal_displacement_continuous_at_surface (h1 r1 q : ℝ) (hh1 : 0 < h1) (hr1 : 0 < r1) (hq : 0 < q)
    (hne : √(r1 ^ 2 + (0 - h1) ^ 2) ≠ 0) (hne1 : √(r1 ^ 2 + (0 + h1) ^ 2) ≠ 0) :
    deriv (fun u ↦ 1 / √(r1 ^ 2 + (u - h1) ^ 2) - (q - 1) / (q + 1) / √(r1 ^ 2 + (u + h1) ^ 2)) 0 = q * deriv (fun u ↦ 2 / (q + 1) / √(r1 ^ 2 + (u - h1) ^ 2)) 0 := by
  have hder1 : HasDerivAt (fun u ↦ 1 / √(r1 ^ 2 + (u - h1) ^ 2) - (q - 1) / (q + 1) / √(r1 ^ 2 + (u + h1) ^ 2)) _ 0 :=
    ((hasDerivAt_const _ 1).fun_div (((((hasDerivAt_id' _).sub_const h1).fun_pow 2).const_add (r1 ^ 2)).sqrt (by positivity)) (by positivity)).fun_sub ((hasDerivAt_const _ ((q - 1) / (q + 1))).fun_div (((((hasDerivAt_id' _).add_const h1).fun_pow 2).const_add (r1 ^ 2)).sqrt (by positivity)) (by positivity))
  have hder2 : HasDerivAt (fun u ↦ 2 / (q + 1) / √(r1 ^ 2 + (u - h1) ^ 2)) _ 0 :=
    (hasDerivAt_const _ (2 / (q + 1))).fun_div (((((hasDerivAt_id' _).sub_const h1).fun_pow 2).const_add (r1 ^ 2)).sqrt (by positivity)) (by positivity)
  rw [hder1.deriv, hder2.deriv]
  field_simp
  ring

/-- For the refractive index a + b·v², the scaled Brillouin energy density equals the refractive index times the group index. -/
theorem brillouin_energy_factor_eq_index_mul_group_index (a b v nn : ℝ) (ha : 0 < a) (hb : 0 < b) (hv : 0 < v) (enn : nn = a + b * v ^ 2) :
    (deriv (fun v ↦ v * (a + b * v ^ 2) ^ 2) v + nn ^ 2) / 2 = nn * (nn + v * deriv (fun v ↦ a + b * v ^ 2) v) := by
  subst enn
  have hder1 : HasDerivAt (fun v ↦ v * (a + b * v ^ 2) ^ 2) _ v :=
    (hasDerivAt_id' _).fun_mul (((((hasDerivAt_id' _).fun_pow 2).const_mul b).const_add a).fun_pow 2)
  have hder2 : HasDerivAt (fun v ↦ a + b * v ^ 2) _ v :=
    (((hasDerivAt_id' _).fun_pow 2).const_mul b).const_add a
  rw [hder1.deriv, hder2.deriv]
  ring

end PointChargeAtADielectricSurface
